import Mathlib

/-!
# Flux of a gas-phase intermediate to a growing oxide film: two-term forms and a finite gap

An intermediate formed from TEOS diffuses in the gas above a growing oxide film and reacts at the film. The state is steady and uniform along the wafer, with no gas flow along the height z above the film. G is the uniform generation rate per volume, k the rate constant of first-order loss in the gas, and D the uniform diffusivity. The film consumes h times the number density at its surface, per area and time.

The gas is either unbounded or fills a gap of height H below a plate that neither consumes nor emits the intermediate. The length √(D/k) is the thickness of the reaction layer, and b = h/√(kD). For the unbounded gas, b/(1 + b) is the flux into the film divided by G√(D/k).
-/

open Real

namespace FluxOfAGasPhaseIntermediate

/-- For the unbounded gas, the scaled flux b/(1 + b) exceeds its two-term slow-surface form b(1 − b) by b² times the scaled flux. -/
theorem slow_surface_two_term_error (b : ℝ) (hb : 0 < b) :
    b / (1 + b) - b * (1 - b) = b ^ 2 * b / (1 + b) := by
  field_simp
  ring

/-- For the unbounded gas, the scaled flux b/(1 + b) exceeds its two-term fast-surface form 1 − 1/b by 1/b² times the scaled flux. -/
theorem fast_surface_two_term_error (b : ℝ) (hb : 0 < b) :
    b / (1 + b) - (1 - 1 / b) = b / (1 + b) / b ^ 2 := by
  field_simp
  ring

/-- The density profile of the intermediate in the gap has zero slope in z at the upper plate, z = H. -/
theorem gap_density_slope_zero_at_upper_plate (G k D h H : ℝ) (hG : 0 < G) (hk : 0 < k) (hD : 0 < D) (hh : 0 < h) (hH : 0 < H) :
    deriv (fun z ↦ G / k * (1 - h / (h + D / √(D / k) * tanh (H / √(D / k))) * cosh ((H - z) / √(D / k)) / cosh (H / √(D / k)))) H = 0 := by
  have hder : HasDerivAt (fun z ↦ G / k * (1 - h / (h + D / √(D / k) * tanh (H / √(D / k))) * cosh ((H - z) / √(D / k)) / cosh (H / √(D / k)))) _ H :=
    ((((((hasDerivAt_id' _).const_sub H).div_const (√(D / k))).cosh.const_mul (h / (h + D / √(D / k) * tanh (H / √(D / k))))).div_const (cosh (H / √(D / k)))).const_sub 1).const_mul (G / k)
  rw [hder.deriv]
  norm_num

end FluxOfAGasPhaseIntermediate
